import Mathlib

/-!
# Virial theorem for a diatomic molecule: orbital scaling and the Morse curve

A diatomic molecule has clamped nuclei and Coulomb interactions. The Hartree–Fock virial theorem follows from scaling the orbitals by a factor eta. For Gaussians with exponent z² on centres a distance r apart, the kinetic-energy expression T(z, r) = [3z² + z²(3 − z²r²)S]/(1 + S), with S = exp(−z²r²/2), is taken as given.

The scale-optimised energy at bond length x is modelled by the Morse curve E(x) = E0 + Dm(1 − ym)², where ym = exp(−am(x − Rm)). Here E0 is the minimum energy, Dm the well depth, am the Morse range parameter (an inverse length) and Rm the equilibrium bond length. Emo is E(x), and E′ is dE/dx. The kinetic energy Tmo = −Emo − xE′ and the potential energy Vmo = 2Emo + xE′, which includes nuclear repulsion, are premises.
-/

open Real

namespace VirialTheoremForADiatomicMolecule

/-- Multiplying the Gaussian exponent z² by eta² at fixed distance r gives eta² times the kinetic-energy expression with the original exponent at distance eta·r: T(eta·z, r) = eta²·T(z, eta·r). -/
theorem gaussian_kinetic_energy_scaling (eta z r : ℝ) (heta : 0 < eta) (hz : 0 < z) (hr : 0 < r) :
    (3 * (eta * z) ^ 2 + (eta * z) ^ 2 * (3 - (eta * z) ^ 2 * r ^ 2) * exp ((-(eta * z) ^ 2) * r ^ 2 / 2)) / (1 + exp ((-(eta * z) ^ 2) * r ^ 2 / 2)) = eta ^ 2 * ((3 * z ^ 2 + z ^ 2 * (3 - z ^ 2 * (eta * r) ^ 2) * exp ((-z ^ 2) * (eta * r) ^ 2 / 2)) / (1 + exp ((-z ^ 2) * (eta * r) ^ 2 / 2))) := by
  ring

/-- On the Morse curve, the kinetic energy Tmo = −Emo − xE′ and the potential energy Vmo = 2Emo + xE′ satisfy the virial relation 2Tmo + Vmo + xE′ = 0 at every bond length x > 0. -/
theorem morse_energy_parts_satisfy_virial_relation (x Dm am Rm E0 ym Emo Tmo Vmo : ℝ) (hx : 0 < x) (hDm : 0 < Dm) (ham : 0 < am)
    (hRm : 0 < Rm) (eym : ym = exp ((-am) * (x - Rm))) (eEmo : Emo = E0 + Dm * (1 - ym) ^ 2)
    (eTmo : Tmo = (-Emo) - x * deriv (fun x ↦ E0 + Dm * (1 - exp ((-am) * (x - Rm))) ^ 2) x)
    (eVmo : Vmo = 2 * Emo + x * deriv (fun x ↦ E0 + Dm * (1 - exp ((-am) * (x - Rm))) ^ 2) x) :
    2 * Tmo + Vmo + x * deriv (fun x ↦ E0 + Dm * (1 - exp ((-am) * (x - Rm))) ^ 2) x = 0 := by
  subst eVmo eTmo eEmo eym
  have hder : HasDerivAt (fun x ↦ E0 + Dm * (1 - exp ((-am) * (x - Rm))) ^ 2) _ x :=
    ((((((hasDerivAt_id' _).sub_const Rm).const_mul (-am)).exp.const_sub 1).fun_pow 2).const_mul Dm).const_add E0
  rw [hder.deriv]
  ring

/-- The derivative of the Morse energy with respect to the bond length x is E′ = 2·Dm·am·ym·(1 − ym). -/
theorem morse_energy_slope (x Dm am Rm E0 ym : ℝ) (hx : 0 < x) (hDm : 0 < Dm) (ham : 0 < am) (hRm : 0 < Rm)
    (eym : ym = exp ((-am) * (x - Rm))) :
    deriv (fun x ↦ E0 + Dm * (1 - exp ((-am) * (x - Rm))) ^ 2) x = 2 * Dm * am * ym * (1 - ym) := by
  subst eym
  have hder : HasDerivAt (fun x ↦ E0 + Dm * (1 - exp ((-am) * (x - Rm))) ^ 2) _ x :=
    ((((((hasDerivAt_id' _).sub_const Rm).const_mul (-am)).exp.const_sub 1).fun_pow 2).const_mul Dm).const_add E0
  rw [hder.deriv]
  ring

end VirialTheoremForADiatomicMolecule
